import Mathlib

/-!
# Electromigration stress at a junction of metal arms

Metal arms meet at a node. From time 0 a constant current drives electromigration along them, starting from uniform stress. Material properties are constant along each arm, and stress changes spread diffusively.

The first theorem concerns two endless arms of equal cross-section in series, with electrons flowing from arm 1 to arm 2. Their stress diffusivities are k1 and k2. The electron-wind driving term, in units of a stress gradient, is g1 in arm 2 and −g1 in arm 1, counted positive for electrons leaving the node.

The second concerns one arm of length L whose far end lets no atoms pass. Here x is the distance from the node, k the stress diffusivity, g the driving term (same sign convention), p the Laplace variable belonging to time, and S0 the Laplace transform of the stress change at the node.
-/

open Real

namespace ElectromigrationStressAtAJunctionOf

/-- For two arms of equal cross-section in series, the factor g1 (k2 − k1)/(√k1 + √k2) in the node's stress change equals g1 times the difference √k2 − √k1. -/
theorem series_junction_factor_eq_sqrt_diffusivity_difference (k1 k2 g1 : ℝ) (hk1 : 0 < k1) (hk2 : 0 < k2) :
    g1 * (k2 - k1) / (√k1 + √k2) = g1 * (√k2 - √k1) := by
  grind

/-- The given Laplace-transformed profile of the stress change has the slope −g/p at the blocked end x = L. -/
theorem transformed_stress_slope_at_blocked_end (p L k g S0 : ℝ) (hp : 0 < p) (hL : 0 < L) (hk : 0 < k) (hg : 0 < g) (hS0 : 0 < S0) :
    deriv (fun x ↦ S0 * cosh (√(p / k) * (L - x)) / cosh (√(p / k) * L) - g / p * sinh (√(p / k) * x) / (√(p / k) * cosh (√(p / k) * L))) L = (-g) / p := by
  have hder : HasDerivAt (fun x ↦ S0 * cosh (√(p / k) * (L - x)) / cosh (√(p / k) * L) - g / p * sinh (√(p / k) * x) / (√(p / k) * cosh (√(p / k) * L))) _ L :=
    (((((hasDerivAt_id' _).const_sub L).const_mul (√(p / k))).cosh.const_mul S0).div_const (cosh (√(p / k) * L))).fun_sub ((((hasDerivAt_id' _).const_mul (√(p / k))).sinh.const_mul (g / p)).div_const (√(p / k) * cosh (√(p / k) * L)))
  rw [hder.deriv]
  simp only [Real.sinh_eq, Real.cosh_eq, Real.tanh_eq_sinh_div_cosh]
  field_simp
  ring

end ElectromigrationStressAtAJunctionOf
